import Mathlib

/-!
# Coulomb integral of a p Gaussian with a spheroidal envelope: algebraic steps

The setting is the Coulomb integral between a p-type Gaussian with spheroidal envelope exp(−Q) and a spherical s-type Gaussian of exponent q > 0. Here Q = p·(u² + ev·S₂₀), where u is the displacement from the envelope's centre, S₂₀ = u_z² − (u_x² + u_y²)/2, p > 0 is the mean exponent, and ev is the deformation, taken positive. The Cartesian coordinates are x, y, z; the centre lies at the origin or, where Z appears, at (0, 0, Z).

Writing 1/r as (2/√π)∫₀^∞ exp(−t²r²) dt gives, for each Cartesian direction with envelope exponent aᵢ, a Gaussian double integral with determinant Dᵢ = aᵢq + (aᵢ + q)t². The integration variable s is introduced by t² = ρs²/(1 − s²), with ρ = pq/(p + q). The abbreviation w stands for 1 − qs²/(p + q).
-/

open Real

namespace CoulombIntegralOfAPGaussian

/-- The quadratic form Q equals p(1 − ev/2)(x² + y²) + p(1 + ev)z². The envelope thus has exponent p(1 − ev/2) across the symmetry axis and p(1 + ev) along it. -/
theorem envelope_exponent_splits_into_transverse_and_axial_parts (x y z p ev : ℝ) (hp : 0 < p) (hev : 0 < ev) :
    p * (x ^ 2 + y ^ 2 + z ^ 2 + ev * (z ^ 2 - (x ^ 2 + y ^ 2) / 2)) = p * (1 - ev / 2) * (x ^ 2 + y ^ 2) + p * (1 + ev) * z ^ 2 := by
  ring

/-- The derivative of the spheroidal envelope with respect to its centre coordinate Z, divided by twice the axial exponent p(1 + ev), equals the p-type function (z − Z) times the envelope. -/
theorem pz_gaussian_eq_scaled_centre_derivative_of_envelope (x y z Z p ev : ℝ) (hp : 0 < p) (hev : 0 < ev) :
    deriv (fun Z ↦ exp ((-p) * (1 - ev / 2) * (x ^ 2 + y ^ 2) - p * (1 + ev) * (z - Z) ^ 2)) Z / (2 * p * (1 + ev)) = (z - Z) * exp ((-p) * (1 - ev / 2) * (x ^ 2 + y ^ 2) - p * (1 + ev) * (z - Z) ^ 2) := by
  have hder : HasDerivAt (fun Z ↦ exp ((-p) * (1 - ev / 2) * (x ^ 2 + y ^ 2) - p * (1 + ev) * (z - Z) ^ 2)) _ Z :=
    (((((hasDerivAt_id' _).const_sub z).fun_pow 2).const_mul (p * (1 + ev))).const_sub ((-p) * (1 - ev / 2) * (x ^ 2 + y ^ 2))).exp
  rw [hder.deriv]
  field_simp
  ring

/-- For the axial exponent p(1 + ev), the substitution t² = ρs²/(1 − s²), with s > 0 and s² ≠ 1, turns the determinant into pq(1 + ev·w)/(1 − s²). -/
theorem axial_determinant_after_substitution (p q s ev : ℝ) (hp : 0 < p) (hq : 0 < q) (hs : 0 < s) (hev : 0 < ev)
    (hne : 1 - s ^ 2 ≠ 0) :
    p * (1 + ev) * q + (p * (1 + ev) + q) * (p * q / (p + q)) * s ^ 2 / (1 - s ^ 2) = p * q * (1 + ev * (1 - q * s ^ 2 / (p + q))) / (1 - s ^ 2) := by
  field_simp
  ring

/-- For the transverse exponent p(1 − ev/2), the substitution t² = ρs²/(1 − s²), with s > 0 and s² ≠ 1, turns the determinant into pq(1 − ev·w/2)/(1 − s²). -/
theorem transverse_determinant_after_substitution (p q s ev : ℝ) (hp : 0 < p) (hq : 0 < q) (hs : 0 < s) (hev : 0 < ev)
    (hne : 1 - s ^ 2 ≠ 0) :
    p * (1 - ev / 2) * q + (p * (1 - ev / 2) + q) * (p * q / (p + q)) * s ^ 2 / (1 - s ^ 2) = p * q * (1 - ev * (1 - q * s ^ 2 / (p + q)) / 2) / (1 - s ^ 2) := by
  field_simp
  ring

end CoulombIntegralOfAPGaussian
